import Mathlib

/-!
# Loading law for the removal of a film by atomic fluorine in a chamber clean

Atomic fluorine removes a film in a well-mixed, isothermal chamber of volume Vq. The F density n is zero at time tq = 0, after which a constant source supplies Gq atoms per second. Pumping and wall recombination remove Lq·n atoms per second, Lq being the loss conductance. The film, of area Aq, consumes kq·n atoms per unit area and time, kq being the surface reaction velocity. It holds Nq formula units per unit volume, each taking nuq F atoms.

These premises give the balance Vq·dn/dtq = Gq − (Lq + kq·Aq)·n and the thickness removal rate kq·n/(nuq·Nq). The steady rate is R = kq·Gq/(nuq·Nq·(Lq + kq·Aq)), and the utilisation η = kq·Aq/(Lq + kq·Aq) is the fraction of the supply consumed by the film at steady state. lamq is a scale factor. All quantities are positive, and each derivative holds the other parameters fixed.
-/

open Real

namespace LoadingLawForTheRemovalOf

/-- For constant film area, the density n = Gq/(Lq + kq·Aq)·(1 − exp(−(Lq + kq·Aq)·tq/Vq)) satisfies the fluorine balance Vq·dn/dtq = Gq − (Lq + kq·Aq)·n. -/
theorem density_buildup_satisfies_fluorine_balance (Gq Lq kq Aq Vq tq : ℝ) (hGq : 0 < Gq) (hLq : 0 < Lq) (hkq : 0 < kq) (hAq : 0 < Aq)
    (hVq : 0 < Vq) (htq : 0 < tq) :
    Vq * deriv (fun tq ↦ Gq / (Lq + kq * Aq) * (1 - exp ((-(Lq + kq * Aq)) * tq / Vq))) tq = Gq - (Lq + kq * Aq) * Gq / (Lq + kq * Aq) * (1 - exp ((-(Lq + kq * Aq)) * tq / Vq)) := by
  have hder : HasDerivAt (fun tq ↦ Gq / (Lq + kq * Aq) * (1 - exp ((-(Lq + kq * Aq)) * tq / Vq))) _ tq :=
    ((((hasDerivAt_id' _).const_mul (-(Lq + kq * Aq))).div_const Vq).exp.const_sub 1).const_mul (Gq / (Lq + kq * Aq))
  rw [hder.deriv]
  field_simp
  ring

/-- The derivative of the reciprocal steady rate 1/R with respect to the film area Aq is nuq·Nq/Gq, independent of the area. -/
theorem reciprocal_rate_has_constant_slope_in_area (Gq Lq kq Aq Nq nuq : ℝ) (hGq : 0 < Gq) (hLq : 0 < Lq) (hkq : 0 < kq) (hAq : 0 < Aq)
    (hNq : 0 < Nq) (hnuq : 0 < nuq) :
    deriv (fun Aq ↦ nuq * Nq * (Lq + kq * Aq) / (kq * Gq)) Aq = nuq * Nq / Gq := by
  have hder : HasDerivAt (fun Aq ↦ nuq * Nq * (Lq + kq * Aq) / (kq * Gq)) _ Aq :=
    ((((hasDerivAt_id' _).const_mul kq).const_add Lq).const_mul (nuq * Nq)).div_const (kq * Gq)
  rw [hder.deriv]
  field_simp

/-- The logarithmic sensitivity of the steady rate to the fluorine supply, Gq·∂(ln R)/∂Gq, equals 1. -/
theorem rate_sensitivity_to_supply_eq_one (Gq Lq kq Aq Nq nuq : ℝ) (hGq : 0 < Gq) (hLq : 0 < Lq) (hkq : 0 < kq) (hAq : 0 < Aq)
    (hNq : 0 < Nq) (hnuq : 0 < nuq) :
    Gq * deriv (fun Gq ↦ log (kq * Gq / (nuq * Nq * (Lq + kq * Aq)))) Gq = 1 := by
  have hder : HasDerivAt (fun Gq ↦ log (kq * Gq / (nuq * Nq * (Lq + kq * Aq)))) _ Gq :=
    (((hasDerivAt_id' _).const_mul kq).div_const (nuq * Nq * (Lq + kq * Aq))).log (by positivity)
  rw [hder.deriv]
  field_simp

/-- The logarithmic sensitivity of the steady rate to the surface reaction velocity, kq·∂(ln R)/∂kq, equals 1 − η. -/
theorem rate_sensitivity_to_reaction_velocity_eq_one_sub_utilisation (Gq Lq kq Aq Nq nuq : ℝ) (hGq : 0 < Gq) (hLq : 0 < Lq) (hkq : 0 < kq) (hAq : 0 < Aq)
    (hNq : 0 < Nq) (hnuq : 0 < nuq) :
    kq * deriv (fun kq ↦ log (kq * Gq / (nuq * Nq * (Lq + kq * Aq)))) kq = 1 - kq * Aq / (Lq + kq * Aq) := by
  have hder : HasDerivAt (fun kq ↦ log (kq * Gq / (nuq * Nq * (Lq + kq * Aq)))) _ kq :=
    (((hasDerivAt_id' _).mul_const Gq).fun_div ((((hasDerivAt_id' _).mul_const Aq).const_add Lq).const_mul (nuq * Nq)) (by positivity)).log (by positivity)
  rw [hder.deriv]
  field_simp

/-- The logarithmic sensitivity of the steady rate to the loss conductance, Lq·∂(ln R)/∂Lq, equals −(1 − η). -/
theorem rate_sensitivity_to_loss_conductance_eq_utilisation_sub_one (Gq Lq kq Aq Nq nuq : ℝ) (hGq : 0 < Gq) (hLq : 0 < Lq) (hkq : 0 < kq) (hAq : 0 < Aq)
    (hNq : 0 < Nq) (hnuq : 0 < nuq) :
    Lq * deriv (fun Lq ↦ log (kq * Gq / (nuq * Nq * (Lq + kq * Aq)))) Lq = -(1 - kq * Aq / (Lq + kq * Aq)) := by
  have hder : HasDerivAt (fun Lq ↦ log (kq * Gq / (nuq * Nq * (Lq + kq * Aq)))) _ Lq :=
    ((hasDerivAt_const _ (kq * Gq)).fun_div (((hasDerivAt_id' _).add_const (kq * Aq)).const_mul (nuq * Nq)) (by positivity)).log (by positivity)
  rw [hder.deriv]
  field_simp
  ring

/-- The logarithmic sensitivity of the steady rate to the film area, Aq·∂(ln R)/∂Aq, equals −η. -/
theorem rate_sensitivity_to_area_eq_neg_utilisation (Gq Lq kq Aq Nq nuq : ℝ) (hGq : 0 < Gq) (hLq : 0 < Lq) (hkq : 0 < kq) (hAq : 0 < Aq)
    (hNq : 0 < Nq) (hnuq : 0 < nuq) :
    Aq * deriv (fun Aq ↦ log (kq * Gq / (nuq * Nq * (Lq + kq * Aq)))) Aq = (-kq) * Aq / (Lq + kq * Aq) := by
  have hder : HasDerivAt (fun Aq ↦ log (kq * Gq / (nuq * Nq * (Lq + kq * Aq)))) _ Aq :=
    ((hasDerivAt_const _ (kq * Gq)).fun_div ((((hasDerivAt_id' _).const_mul kq).const_add Lq).const_mul (nuq * Nq)) (by positivity)).log (by positivity)
  rw [hder.deriv]
  field_simp
  ring

/-- Multiplying the surface reaction velocity kq and the loss conductance Lq by the same factor lamq leaves the reciprocal steady rate 1/R unchanged at every film area. -/
theorem reciprocal_rate_invariant_under_common_scaling_of_reaction_and_loss (Gq Lq kq Aq Nq nuq lamq : ℝ) (hGq : 0 < Gq) (hLq : 0 < Lq) (hkq : 0 < kq) (hAq : 0 < Aq)
    (hNq : 0 < Nq) (hnuq : 0 < nuq) (hlamq : 0 < lamq) :
    nuq * Nq * (lamq * Lq + lamq * kq * Aq) / (lamq * kq * Gq) = nuq * Nq * (Lq + kq * Aq) / (kq * Gq) := by
  field_simp

end LoadingLawForTheRemovalOf
